import Mathlib

/-!
# Vibrational damping of N₂ on Ru: oscillator strength, isotope effect and harmonic limit

An N₂ molecule of mass M vibrates on Ru in a Morse well (depth D, harmonic frequency ω₀), weakly coupled to an Ohmic bath at temperature T with friction rate κ ∝ 1/M. The following expressions are premises.

The 1–0 oscillator strength is (K−3)/(K−2), where K = 1/ch and ch = ħω₀/(4D) is the anharmonicity.

For vanishing anharmonicity, the 0→1 excitation rate is κn̄, with n̄ = 1/(exp(ħω₀/kT)−1). At fixed well and bath, ω₀ ∝ 1/√M. Here mr is M divided by a reference mass; us and nb are ħω₀/kT and n̄ at that reference mass.

For a harmonic ladder with lowering operator b and level index n, rd = κ(n̄+1) and ru = κn̄ are the downward and upward rates. In the rotating frame, the coefficient of √(n+1)·ρₙ₊₁,ₙ in d⟨b⟩/dt (ρ: density matrix) comprises damping, −((2n+1)rd+(2n+3)ru)/2, and coherence transfer, n·rd+(n+2)ru.
-/

open Real

namespace VibrationalDampingOfNOnRu

/-- With K = 1/ch, the 1–0 oscillator strength (K−3)/(K−2) equals (1−3ch)/(1−2ch). -/
theorem fundamental_oscillator_strength_in_terms_of_anharmonicity (ch : ℝ) (hch : 0 < ch) (hne : 1 / ch - 2 ≠ 0) (hne1 : 1 - 2 * ch ≠ 0) :
    (1 / ch - 3) / (1 / ch - 2) = (1 - 3 * ch) / (1 - 2 * ch) := by
  field_simp

/-- For vanishing anharmonicity, the excitation rate in units of the reference friction rate is 1/(mr·(exp(us/√mr)−1)). The derivative of its logarithm with respect to the mass ratio mr, at mr = 1, is −1 + us(nb+1)/2. -/
theorem mass_exponent_of_excitation_rate (us nb : ℝ) (hus : 0 < us) (hne : exp us - 1 ≠ 0) (hne1 : 1 * (exp (us / √1) - 1) ≠ 0)
    (enb : nb = 1 / (exp us - 1)) :
    deriv (fun mr ↦ log (1 / (mr * (exp (us / √mr) - 1)))) 1 = (-1) + us * (nb + 1) / 2 := by
  subst enb
  have hder : HasDerivAt (fun mr ↦ log (1 / (mr * (exp (us / √mr) - 1)))) _ 1 :=
    ((hasDerivAt_const _ 1).fun_div ((hasDerivAt_id' _).fun_mul (((hasDerivAt_const _ us).fun_div ((hasDerivAt_id' _).sqrt (by positivity)) (by positivity)).exp.sub_const 1)) (by positivity)).log (by positivity)
  rw [hder.deriv]
  grind

/-- On the harmonic ladder, the damping and coherence-transfer contributions to the coefficient in d⟨b⟩/dt sum to −(rd−ru)/2, independently of the level index n. -/
theorem harmonic_damping_plus_transfer_is_level_independent (rd ru n : ℝ) (hrd : 0 < rd) (hru : 0 < ru) :
    (-((2 * n + 1) * rd + (2 * n + 3) * ru)) / 2 + n * rd + (n + 2) * ru = (-(rd - ru)) / 2 := by
  ring

end VibrationalDampingOfNOnRu
